import Mathlib

/-!
# Time and pressure sensitivity of linear-parabolic silicon oxidation in an O₂ plasma

An O₂ plasma oxidises bare silicon. O atoms dissolve at the oxide's outer face at concentration Cc, diffuse quasi-steadily (diffusivity Dd) through a planar film of thickness x, and react at the silicon with first-order rate constant k. Unit oxide volume takes up Nn atoms. After exposure time t, x = (√(a²+4Bt)−a)/2, with a = 2·Dd/k and B = 2·Dd·Cc/Nn. Atom production, proportional to the O₂ pressure p, balances pairwise loss, so by Henry's law Cc and B are proportional to √p. Dd, k and Nn are constants. The time sensitivity is s = ∂ln x/∂ln t.

The constant b has three meanings: in the time derivatives, b = B; in the pressure derivative at fixed t, B = b·√p; in the pressure derivative at fixed p·t, B·t = b/√p.
-/

open Real

namespace TimeAndPressureSensitivityOfLinear

/-- With concentration Dd·Cc/(Dd + k·x) at the silicon, the diffusive flux through the film equals the reaction rate there, k·Dd·Cc/(Dd + k·x). -/
theorem diffusive_flux_eq_reaction_rate (x Dd Cc k : ℝ) (hx : 0 < x) (hDd : 0 < Dd) (hCc : 0 < Cc) (hk : 0 < k) :
    Dd * (Cc - Dd * Cc / (Dd + k * x)) / x = k * Dd * Cc / (Dd + k * x) := by
  field_simp
  ring

/-- The flux k·Dd·Cc/(Dd + k·x) divided by the uptake Nn equals the linear-parabolic growth rate B/(2x + a), with B = 2·Dd·Cc/Nn and a = 2·Dd/k. -/
theorem flux_gives_linear_parabolic_rate (x Dd Cc k Nn : ℝ) (hx : 0 < x) (hDd : 0 < Dd) (hCc : 0 < Cc) (hk : 0 < k) (hNn : 0 < Nn) :
    k * Dd * Cc / (Dd + k * x) / Nn = 2 * Dd * Cc / Nn / (2 * x + 2 * Dd / k) := by
  field_simp
  ring

/-- For t > 0, the thickness x = (√(a² + 4bt) − a)/2 satisfies dx/dt = b/(2x + a). -/
theorem thickness_satisfies_growth_law (a b t : ℝ) (ha : 0 < a) (hb : 0 < b) (ht : 0 < t)
    (hne : 2 * ((√(a ^ 2 + 4 * b * t) - a) / 2) + a ≠ 0) :
    deriv (fun t ↦ (√(a ^ 2 + 4 * b * t) - a) / 2) t = b / (2 * ((√(a ^ 2 + 4 * b * t) - a) / 2) + a) := by
  have hder : HasDerivAt (fun t ↦ (√(a ^ 2 + 4 * b * t) - a) / 2) _ t :=
    (((((hasDerivAt_id' _).const_mul (4 * b)).const_add (a ^ 2)).sqrt (by positivity)).sub_const a).div_const 2
  rw [hder.deriv]
  ring

/-- The time sensitivity s = (t/x)·dx/dt of the linear-parabolic thickness equals (x + a)/(2x + a). -/
theorem time_sensitivity_of_thickness (a b t : ℝ) (ha : 0 < a) (hb : 0 < b) (ht : 0 < t)
    (hne : (√(a ^ 2 + 4 * b * t) - a) / 2 ≠ 0)
    (hne1 : 2 * ((√(a ^ 2 + 4 * b * t) - a) / 2) + a ≠ 0) :
    t * deriv (fun t ↦ (√(a ^ 2 + 4 * b * t) - a) / 2) t / ((√(a ^ 2 + 4 * b * t) - a) / 2) = ((√(a ^ 2 + 4 * b * t) - a) / 2 + a) / (2 * ((√(a ^ 2 + 4 * b * t) - a) / 2) + a) := by
  have hder : HasDerivAt (fun t ↦ (√(a ^ 2 + 4 * b * t) - a) / 2) _ t :=
    (((((hasDerivAt_id' _).const_mul (4 * b)).const_add (a ^ 2)).sqrt (by positivity)).sub_const a).div_const 2
  rw [hder.deriv]
  grind

/-- The time sensitivity (x + a)/(2x + a) exceeds 1/2 by a/(2(2x + a)). -/
theorem time_sensitivity_excess_over_half (x a : ℝ) (hx : 0 < x) (ha : 0 < a) :
    (x + a) / (2 * x + a) - 1 / 2 = a / (2 * (2 * x + a)) := by
  field_simp
  ring

/-- With B = b·√p and the exposure time fixed, the pressure sensitivity (p/x)·dx/dp equals s/2, where s = (x + a)/(2x + a). -/
theorem pressure_sensitivity_at_fixed_time_eq_half_time_sensitivity (a b t p : ℝ) (ha : 0 < a) (hb : 0 < b) (ht : 0 < t) (hp : 0 < p)
    (hne : (√(a ^ 2 + 4 * b * √p * t) - a) / 2 ≠ 0)
    (hne1 : 2 * ((√(a ^ 2 + 4 * b * √p * t) - a) / 2) + a ≠ 0) :
    p * deriv (fun p ↦ (√(a ^ 2 + 4 * b * √p * t) - a) / 2) p / ((√(a ^ 2 + 4 * b * √p * t) - a) / 2) = ((√(a ^ 2 + 4 * b * √p * t) - a) / 2 + a) / (2 * ((√(a ^ 2 + 4 * b * √p * t) - a) / 2) + a) / 2 := by
  have hder : HasDerivAt (fun p ↦ (√(a ^ 2 + 4 * b * √p * t) - a) / 2) _ p :=
    (((((((hasDerivAt_id' _).sqrt (by positivity)).const_mul (4 * b)).mul_const t).const_add (a ^ 2)).sqrt (by positivity)).sub_const a).div_const 2
  rw [hder.deriv]
  grind

/-- When the exposure time is adjusted to hold p·t fixed, so that B·t = b/√p, the pressure sensitivity (p/x)·dx/dp equals −s/2, where s = (x + a)/(2x + a). -/
theorem pressure_sensitivity_at_fixed_pt_eq_neg_half_time_sensitivity (a b p : ℝ) (ha : 0 < a) (hb : 0 < b) (hp : 0 < p)
    (hne : (√(a ^ 2 + 4 * b / √p) - a) / 2 ≠ 0)
    (hne1 : 2 * ((√(a ^ 2 + 4 * b / √p) - a) / 2) + a ≠ 0) :
    p * deriv (fun p ↦ (√(a ^ 2 + 4 * b / √p) - a) / 2) p / ((√(a ^ 2 + 4 * b / √p) - a) / 2) = (-(((√(a ^ 2 + 4 * b / √p) - a) / 2 + a) / (2 * ((√(a ^ 2 + 4 * b / √p) - a) / 2) + a))) / 2 := by
  have hder : HasDerivAt (fun p ↦ (√(a ^ 2 + 4 * b / √p) - a) / 2) _ p :=
    (((((hasDerivAt_const _ (4 * b)).fun_div ((hasDerivAt_id' _).sqrt (by positivity)) (by positivity)).const_add (a ^ 2)).sqrt (by positivity)).sub_const a).div_const 2
  rw [hder.deriv]
  grind

end TimeAndPressureSensitivityOfLinear
